import Mathlib

/-!
# Elastic and thermal contact of two solids: energy, conductance and stiffness

Two linear, isotropic solids touch at spots, and heat crosses only there. One Fourier component of the traction with wavenumber q has pressure pp·cos(qx) and shear traction ss·sin(qx) on body 1; body 2 feels the same pressure and the opposite shear. The elastic coupling is b = (E*/4)·[(1−2ν₁)/μ₁ − (1−2ν₂)/μ₂], where 2/E* = (1−ν₁)/μ₁ + (1−ν₂)/μ₂, with shear moduli μ₁, μ₂ and Poisson ratios ν₁, ν₂. For a single round spot, a is its radius, and ka and kb are the thermal conductivities of the two bodies. For a rough interface without friction, the pressure is assumed to be pr·exp(−ua/ub), where ua is the mean separation, ub the decay length and pr the pressure extrapolated to ua = 0.
-/

open Real

namespace ElasticAndThermalContactOfTwo

/-- The factor pp² + ss² − 2·b·pp·ss in the elastic energy of a Fourier component equals the square of ss − b·pp plus (1 − b²)·pp². -/
theorem contact_energy_factor_complete_square (pp ss b : ℝ) (hpp : 0 < pp) (hss : 0 < ss) :
    pp ^ 2 + ss ^ 2 - 2 * b * pp * ss = (ss - b * pp) ^ 2 + (1 - b ^ 2) * pp ^ 2 := by
  ring

/-- Two thermal resistances 1/(4·ka·a) and 1/(4·kb·a) in series, one for each body at a round spot, give a conductance of 2·a times the harmonic mean of the two conductivities. -/
theorem round_spot_conductance_from_series_resistances (a ka kb : ℝ) (ha : 0 < a) (hka : 0 < ka) (hkb : 0 < kb) :
    1 / (1 / (4 * ka * a) + 1 / (4 * kb * a)) = 2 * a * (2 * ka * kb / (ka + kb)) := by
  field_simp
  ring

/-- For the exponential pressure law, the stiffness per area, which is minus the derivative of the pressure with respect to the mean separation ua, equals the pressure divided by the decay length ub. -/
theorem rough_interface_stiffness_eq_pressure_div_decay_length (ua ub pr : ℝ) (hua : 0 < ua) (hub : 0 < ub) (hpr : 0 < pr) :
    -deriv (fun ua ↦ pr * exp ((-ua) / ub)) ua = pr * exp ((-ua) / ub) / ub := by
  have hder : HasDerivAt (fun ua ↦ pr * exp ((-ua) / ub)) _ ua :=
    ((hasDerivAt_id' _).fun_neg.div_const ub).exp.const_mul pr
  rw [hder.deriv]
  ring

end ElasticAndThermalContactOfTwo
